import Mathlib

/-!
# Ensemble Hartree-exchange energy of the two-electron Hubbard dimer

Two electrons occupy the two sites, 0 and 1, of a Hubbard dimer with on-site repulsion U. An ensemble mixes two orthonormal singlet states, the lower with weight 1 − w and the upper with weight w, where 0 ≤ w ≤ 1/2. The density n is the ensemble occupation of site 0 and obeys |1 − n| ≤ 1 − w. The Hartree-exchange energy E_Hx is the average on-site repulsion energy in the ensemble that minimises the kinetic energy at density n. Its closed form,

E_Hx = (U/2)·[1 + w − (3w − 1)(1 − n)²/(1 − w)²],

is taken as given. The theorems evaluate this expression at a particular weight and at a particular density.
-/

open Real

namespace EnsembleHartreeExchangeEnergyOfThe

/-- For U > 0 and n > 0, the Hartree-exchange expression at weight w = 1/3 equals 2U/3, independent of the density n. -/
theorem hartree_exchange_independent_of_density_at_weight_one_third (U n : ℝ) (hU : 0 < U) (hn : 0 < n) (hne : (1 - 1 / 3) ^ 2 ≠ 0) :
    U / 2 * (1 + 1 / 3 - (3 * (1 / 3) - 1) * (1 - n) ^ 2 / (1 - 1 / 3) ^ 2) = 2 * U / 3 := by
  ring

/-- For U > 0 and w > 0 with w ≠ 1, the Hartree-exchange expression at n = 2 − w, the upper end of the density interval, equals (1 − w)U. -/
theorem hartree_exchange_at_maximal_density (U w : ℝ) (hU : 0 < U) (hw : 0 < w) (hne : (1 - w) ^ 2 ≠ 0) :
    U / 2 * (1 + w - (3 * w - 1) * (1 - (2 - w)) ^ 2 / (1 - w) ^ 2) = (1 - w) * U := by
  grind

end EnsembleHartreeExchangeEnergyOfThe
